import Mathlib

/-!
# Damping and screening from the mode factors of a Schrödinger–Poisson iteration

A Schrödinger–Poisson iteration runs on a slab of length L with fixed end potentials, uniform permittivity and fixed dopant charge. The electrons respond locally and linearly, with one screening length λ. Each step mixes the old potential, with weight 1 − v, and the output of Poisson's equation, with weight v; so v is the damping factor. Let z = (L/(πλ))². In this model, one step multiplies the sine mode sin(mπx/L) of the potential error, and likewise of the update, by 1 − v(1 + z/m²). The symbols f1, f2 and f3 are these signed factors for m = 1, 2 and 3; each is the ratio of that mode's amplitudes in two successive updates, later over earlier. The theorems take this form of the factors, v > 0 and z > 0 as hypotheses.
-/

open Real

namespace DampingAndScreeningFromTheMode

/-- The factors of modes 1 and 2 determine the damping: v = 1 + (f1 − 4·f2)/3. -/
theorem damping_from_first_two_mode_factors (v z f1 f2 : ℝ) (hv : 0 < v) (hz : 0 < z) (ef1 : f1 = 1 - v * (1 + z))
    (ef2 : f2 = 1 - v * (1 + z / 4)) :
    1 + (f1 - 4 * f2) / 3 = v := by
  subst ef2 ef1
  ring

/-- The screening parameter z equals 4(f2 − f1)/(3v), where f1 and f2 are the factors of modes 1 and 2 and v is the damping. -/
theorem screening_parameter_from_mode_factors_and_damping (v z f1 f2 : ℝ) (hv : 0 < v) (hz : 0 < z) (ef1 : f1 = 1 - v * (1 + z))
    (ef2 : f2 = 1 - v * (1 + z / 4)) :
    4 * (f2 - f1) / (3 * v) = z := by
  subst ef2 ef1
  field_simp
  ring

/-- When modes 1, 2 and 3 share one damping and one screening parameter, the factor of mode 3 is fixed by the other two: f3 = (32·f2 − 5·f1)/27. -/
theorem third_mode_factor_from_first_two (v z f1 f2 f3 : ℝ) (hv : 0 < v) (hz : 0 < z) (ef1 : f1 = 1 - v * (1 + z))
    (ef2 : f2 = 1 - v * (1 + z / 4)) (ef3 : f3 = 1 - v * (1 + z / 9)) :
    (32 * f2 - 5 * f1) / 27 = f3 := by
  subst ef3 ef2 ef1
  ring

end DampingAndScreeningFromTheMode
